import Mathlib

/-!
# Dissociation of a tetramer vapour into dimers

An ideal gas mixture of tetramers X₄ and dimers X₂, with no other species and no condensed phase, is at equilibrium under X₄ ⇌ 2 X₂ at fixed temperature and total pressure. The total pressure is p. The equilibrium constant k has the unit of pressure and equals the square of the dimer's partial pressure divided by the tetramer's partial pressure. The dissociated fraction ak is the share of all X atoms that are bound in dimers; equilibrium gives it as ak = √(k / (k + 4p)). The partial pressure of the dimer is d2. Where the total pressure is a given multiple of k, that multiple stands in place of p in the square root.
-/

open Real

namespace DissociationOfATetramerVapourInto

/-- At a total pressure of 2k, the square-root formula gives a dissociated fraction of one third. -/
theorem dissociated_fraction_eq_one_third_at_pressure_two_k (k : ℝ) (hk : 0 < k) :
    √(k / (k + 4 * (2 * k))) = 1 / 3 := by
  field_simp
  ring

/-- At a total pressure of 3k/4, the square-root formula gives a dissociated fraction of one half. -/
theorem dissociated_fraction_eq_one_half_at_pressure_three_quarters_k (k : ℝ) (hk : 0 < k) :
    √(k / (k + 4 * (3 * k / 4))) = 1 / 2 := by
  field_simp
  ring

/-- With the dissociated fraction given by the square-root formula, the dimer's partial pressure 2·ak·p/(1 + ak) equals k·(1 − ak)/(2·ak). -/
theorem dimer_partial_pressure_from_k_and_dissociated_fraction (k p ak d2 : ℝ) (hk : 0 < k) (hp : 0 < p) (eak : ak = √(k / (k + 4 * p)))
    (ed2 : d2 = 2 * ak * p / (1 + ak)) :
    d2 = k * (1 - ak) / (2 * ak) := by
  subst ed2 eak
  grind

end DissociationOfATetramerVapourInto
